import Mathlib

/-!
# Density of states of free electrons scattered by a shell of wavevectors

Free electrons of mass m in an isotropic film scatter with constant form factor v from a structure-factor peak at wavevector length K. Levels shift to second order in v; the density of states N₀ ∝ √E changes by −d(N₀Σ)/dE, with Σ the shift.

In the first theorem, k is the electron's wavenumber and y the cosine of the angle between its wavevector and the scattering vector.

In the second, the peak is A·δ(q − K), u = E/E₀ with E₀ = ħ²K²/8m, and Σ/E₀ = −(G/√u) ln|(1+√u)/(1−√u)|, where G = Ω₀AK²v²/(16π²E₀²) and Ω₀ is the volume per atom.

In the third, the peak is a narrow Lorentzian of relative half-width w. Here a = (2k/K − 1)/w is the position of the pole 1/(a − t), averaged over t with weight 1/(π(t² + 1)), and y is the distance from the pole.
-/

open Real

namespace DensityOfStatesOfFreeElectrons

/-- Scattering by a vector of length K changes the squared wavenumber such that the initial square minus the final one is −K²(1 + (2k/K)y). Multiplied by ħ²/2m, this is the energy denominator of the second-order shift. -/
theorem wavenumber_square_difference_on_scattering_shell (y k K : ℝ) (hy : 0 < y) (hk : 0 < k) (hK : 0 < K) :
    k ^ 2 - (k ^ 2 + K ^ 2 + 2 * k * K * y) = (-K ^ 2) * (1 + 2 * k / K * y) := by
  field_simp
  ring

/-- The derivative of G ln|(1+√u)/(1−√u)| with respect to the reduced energy u, divided by √u, is G/(u(1 − u)). This is the relative change in the density of states for a sharp shell, away from u = 1. -/
theorem relative_density_of_states_change_for_sharp_shell (u G : ℝ) (hu : 0 < u) (hG : 0 < G) (hne : 1 - √u ≠ 0) (hne1 : u * (1 - u) ≠ 0) :
    deriv (fun u ↦ G * log ((1 + √u) / (1 - √u))) u / √u = G / (u * (1 - u)) := by
  have hder : HasDerivAt (fun u ↦ G * log ((1 + √u) / (1 - √u))) _ u :=
    (((((hasDerivAt_id' _).sqrt (by positivity)).const_add 1).fun_div (((hasDerivAt_id' _).sqrt (by positivity)).const_sub 1) hne).log (by positivity)).const_mul G
  rw [hder.deriv]
  grind

/-- In the Lorentzian average of the pole, the two points at distance y below and above the pole together contribute 4a/(π((a − y)² + 1)((a + y)² + 1)) to the integrand. -/
theorem lorentzian_pole_average_paired_integrand (a y : ℝ) (ha : 0 < a) (hy : 0 < y) (hne : (a - y) ^ 2 + 1 ≠ 0)
    (hne1 : π * ((a - y) ^ 2 + 1) * ((a + y) ^ 2 + 1) ≠ 0) :
    (1 / ((a - y) ^ 2 + 1) - 1 / ((a + y) ^ 2 + 1)) / (π * y) = 4 * a / (π * ((a - y) ^ 2 + 1) * ((a + y) ^ 2 + 1)) := by
  field_simp
  ring

end DensityOfStatesOfFreeElectrons
